import Mathlib

/-!
# Hydrogen transfer across a gate oxide during a biased bake

During a biased bake of a pMOSFET, hydrogen leaves gate-side sites of the oxide and is either recaptured there or transferred to channel-side precursors, which release none. Gs and Ms are the areal densities of gate-side sites (initially full) and precursors (initially empty). Each full gate site releases its atom at rate kk. Emptied gate sites and empty precursors capture with the same coefficient, and capture is taken as fast. The transferred areal density Xs at bake time t then obeys dXs/dt = kk(Gs − Xs)(Ms − Xs)/Ms.

For Ms ≠ Gs, the transfer curve is Xs = Gs·Ms(Es − 1)/(Ms·Es − Gs), with Es = exp[kk(Ms − Gs)t/Ms]. The threshold shift is taken as proportional to Xs and is read at times τ, 2τ and 4τ. The symbol z is the value of Es at t = τ.
-/

open Real

namespace HydrogenTransferAcrossAGateOxide

/-- At a positive bake time where its denominator is nonzero, the transfer curve has time derivative kk(Gs − Xs)(Ms − Xs)/Ms. -/
theorem transfer_curve_satisfies_rate_equation (Gs Ms kk t Es Xs : ℝ) (hGs : 0 < Gs) (hMs : 0 < Ms) (hkk : 0 < kk) (ht : 0 < t)
    (hne : Ms * Es - Gs ≠ 0) (hne1 : Ms * exp (kk * (Ms - Gs) * t / Ms) - Gs ≠ 0)
    (eEs : Es = exp (kk * (Ms - Gs) * t / Ms))
    (eXs : Xs = Gs * Ms * (Es - 1) / (Ms * Es - Gs)) :
    deriv (fun t ↦ Gs * Ms * (exp (kk * (Ms - Gs) * t / Ms) - 1) / (Ms * exp (kk * (Ms - Gs) * t / Ms) - Gs)) t = kk * (Gs - Xs) * (Ms - Xs) / Ms := by
  subst eXs eEs
  have hder : HasDerivAt (fun t ↦ Gs * Ms * (exp (kk * (Ms - Gs) * t / Ms) - 1) / (Ms * exp (kk * (Ms - Gs) * t / Ms) - Gs)) _ t :=
    (((((hasDerivAt_id' _).const_mul (kk * (Ms - Gs))).div_const Ms).exp.sub_const 1).const_mul (Gs * Ms)).fun_div (((((hasDerivAt_id' _).const_mul (kk * (Ms - Gs))).div_const Ms).exp.const_mul Ms).sub_const Gs) hne1
  rw [hder.deriv]
  field_simp
  ring

/-- The transfer curve gives zero transferred density at t = 0, provided its denominator is nonzero there. -/
theorem transfer_curve_starts_at_zero (Gs Ms kk : ℝ) (hGs : 0 < Gs) (hMs : 0 < Ms) (hkk : 0 < kk)
    (hne : Ms * exp (kk * (Ms - Gs) * 0 / Ms) - Gs ≠ 0) :
    Gs * Ms * (exp (kk * (Ms - Gs) * 0 / Ms) - 1) / (Ms * exp (kk * (Ms - Gs) * 0 / Ms) - Gs) = 0 := by
  norm_num

/-- On the transfer curve, the reciprocal of the transferred density is 1/Xs = 1/Gs + (1/Gs − 1/Ms)/(Es − 1), provided the denominators are nonzero. -/
theorem reciprocal_of_transferred_density (Gs Ms kk t Es Xs : ℝ) (hGs : 0 < Gs) (hMs : 0 < Ms) (hkk : 0 < kk) (ht : 0 < t)
    (hne : Ms * Es - Gs ≠ 0) (hne1 : Xs ≠ 0) (hne2 : Es - 1 ≠ 0)
    (eEs : Es = exp (kk * (Ms - Gs) * t / Ms))
    (eXs : Xs = Gs * Ms * (Es - 1) / (Ms * Es - Gs)) :
    1 / Xs = 1 / Gs + (1 / Gs - 1 / Ms) / (Es - 1) := by
  subst eXs eEs
  field_simp
  ring

/-- Take the time-dependent factor 1/(Es − 1) of the reciprocal density at Es = z, z² and z⁴, corresponding to bake times τ, 2τ and 4τ. For positive z and nonzero denominators, the first value minus the second, divided by the second minus the third, equals z + 1/z. -/
theorem ratio_of_reciprocal_differences_eq_z_add_inv (z : ℝ) (hz : 0 < z) (hne : 1 / (z ^ 2 - 1) - 1 / (z ^ 4 - 1) ≠ 0) (hne1 : z - 1 ≠ 0)
    (hne2 : z ^ 2 - 1 ≠ 0) (hne3 : z ^ 4 - 1 ≠ 0) :
    (1 / (z - 1) - 1 / (z ^ 2 - 1)) / (1 / (z ^ 2 - 1) - 1 / (z ^ 4 - 1)) = z + 1 / z := by
  grind

end HydrogenTransferAcrossAGateOxide
